import Mathlib

/-!
# Recombination in a quantum well at the efficiency peak

In an optically pumped AlGaN quantum well, electrons and holes have the same density n per unit volume. They recombine radiatively at a rate proportional to n² and nonradiatively at a rate N(n), both per unit volume. The efficiency is the radiative share of the total rate. It has a local maximum at the density q, where the total rate is Rq. The parabola Rq·n²/q² is the total rate that would give every density n the same efficiency as q.

The second theorem takes a particular loss law: N = sa·n up to the threshold density q, and N = sa·n + 3·sa·(n − q) above it. Here sa is the rate coefficient of the linear loss, and n in the derivative is the density.
-/

open Real

namespace RecombinationInAQuantumWellAt

/-- Between the peak density q and a different density n, the parabola of constant efficiency has the secant slope Rq·(n + q)/q². -/
theorem secant_slope_of_constant_efficiency_parabola (n q Rq : ℝ) (hn : 0 < n) (hq : 0 < q) (hRq : 0 < Rq) (hne : n - q ≠ 0) :
    (Rq * n ^ 2 / q ^ 2 - Rq) / (n - q) = Rq * (n + q) / q ^ 2 := by
  field_simp
  ring

/-- The expression for N/n² that applies above the threshold has the slope 2·sa/q² with respect to density at the threshold density q. -/
theorem slope_of_loss_over_density_squared_at_threshold (q sa : ℝ) (hq : 0 < q) (hsa : 0 < sa) :
    deriv (fun n ↦ 4 * sa / n - 3 * sa * q / n ^ 2) q = 2 * sa / q ^ 2 := by
  have hder : HasDerivAt (fun n ↦ 4 * sa / n - 3 * sa * q / n ^ 2) _ q :=
    ((hasDerivAt_const _ (4 * sa)).fun_div (hasDerivAt_id' _) (by positivity)).fun_sub ((hasDerivAt_const _ (3 * sa * q)).fun_div ((hasDerivAt_id' _).fun_pow 2) (by positivity))
  rw [hder.deriv]
  field_simp
  ring

end RecombinationInAQuantumWellAt
